import Mathlib

/-!
# Reflectance of a film from V-W measurements

A V-W reflectometer compares two beam paths with the same optics. The beam meets a mirror once in both, and in the W path it also meets the sample twice. The detector is linear, the source power constant and the film laterally uniform. With the readings v1 and w1 of the two paths and the dark reading d1, the sample reflectance is R = √((w1 − d1)/(v1 − d1)).

The symbols r1, r2 and b1 have two sets of meanings. For a film on a substrate, r1 is the reflection amplitude of the film without light returning from the substrate, r2 that of the film/substrate interface seen from the film, and b1 the factor for one round trip through the film, all taken as positive real numbers. For mixed polarisation, r1 and r2 are the reflectances for s and p polarisation, and b1 is the s-polarised fraction of the net V signal.
-/

open Real

namespace ReflectanceOfAFilmFromV

/-- With the V and W readings held fixed, the derivative of ln R with respect to the dark reading is minus one half of the difference between the reciprocal net W signal and the reciprocal net V signal. -/
theorem deriv_log_reflectance_wrt_dark_reading (w1 v1 d1 : ℝ) (hw1 : 0 < w1) (hv1 : 0 < v1) (hd1 : 0 < d1) (hne : v1 - d1 ≠ 0)
    (hne1 : w1 - d1 ≠ 0) :
    deriv (fun d1 ↦ log ((w1 - d1) / (v1 - d1)) / 2) d1 = (-(1 / (w1 - d1) - 1 / (v1 - d1))) / 2 := by
  have hder : HasDerivAt (fun d1 ↦ log ((w1 - d1) / (v1 - d1)) / 2) _ d1 :=
    ((((hasDerivAt_id' _).const_sub w1).fun_div ((hasDerivAt_id' _).const_sub v1) hne).log (by positivity)).div_const 2
  rw [hder.deriv]
  field_simp
  ring

/-- Light returning from the substrate changes the reflection amplitude of the film from r1 by r2·b1·(1 − r1²)/(1 + r1·r2·b1). -/
theorem substrate_change_of_reflection_amplitude (r1 r2 b1 : ℝ) (hr1 : 0 < r1) (hr2 : 0 < r2) (hb1 : 0 < b1) :
    (r1 + r2 * b1) / (1 + r1 * r2 * b1) - r1 = r2 * b1 * (1 - r1 ^ 2) / (1 + r1 * r2 * b1) := by
  field_simp
  ring

/-- For mixed s and p polarisation, the ratio of the net W and V signals minus the square of the weighted mean reflectance equals b1·(1 − b1) times the squared difference of the two reflectances. -/
theorem mixed_signal_ratio_sub_sq_mean_reflectance (r1 r2 b1 : ℝ) (hr1 : 0 < r1) (hr2 : 0 < r2) (hb1 : 0 < b1) :
    b1 * r1 ^ 2 + (1 - b1) * r2 ^ 2 - (b1 * r1 + (1 - b1) * r2) ^ 2 = b1 * (1 - b1) * (r1 - r2) ^ 2 := by
  ring

end ReflectanceOfAFilmFromV
